import Mathlib

/-!
# Node capacitance and signal slope of a three-transistor pixel

A photodiode and the gate of a source follower share a node, which is reset to reverse bias and then discharged by the photocurrent. The signal slope is the initial rate of the node's voltage drop: photocurrent divided by total node capacitance. Dark current is neglected, and capacitances are constants taken at reset.

The node voltage is v, the follower's voltage gain g, the junction capacitance cj, the gate–source capacitance cgs, and the other gate and wiring capacitance, to fixed potentials, cf.

The uniform photocurrent density is j. The junction has capacitance ca per area and cp per perimeter length; cg is the total gate and wiring contribution. The diode area is ar, and k is perimeter divided by √ar. For a diode with an added straight finger, ar and per are area and perimeter without it, b is the finger's width and x its length. For a rectangular diode, ww is the width and x the length.
-/

open Real

namespace NodeCapacitanceAndSignalSlopeOf

/-- The derivative of the node charge with respect to the node voltage is the sum of the junction capacitance, the capacitance to fixed potentials and the gate–source capacitance multiplied by 1 − g. -/
theorem deriv_node_charge_wrt_voltage (cf cgs cj v g : ℝ) (hcf : 0 < cf) (hcgs : 0 < cgs) (hcj : 0 < cj) (hv : 0 < v)
    (hg : 0 < g) :
    deriv (fun v ↦ (cj + cf) * v + cgs * (v - g * v)) v = cj + cf + (1 - g) * cgs := by
  have hder : HasDerivAt (fun v ↦ (cj + cf) * v + cgs * (v - g * v)) _ v :=
    ((hasDerivAt_id' _).const_mul (cj + cf)).fun_add (((hasDerivAt_id' _).fun_sub ((hasDerivAt_id' _).const_mul g)).const_mul cgs)
  rw [hder.deriv]
  ring

/-- For a diode that grows at fixed shape, the derivative of the signal slope with respect to area is j times the sum of half the perimeter capacitance and the gate and wiring capacitance, divided by the square of the total capacitance. -/
theorem deriv_slope_wrt_area_at_fixed_shape (j ar ca cp cg k : ℝ) (hj : 0 < j) (har : 0 < ar) (hca : 0 < ca) (hcp : 0 < cp)
    (hcg : 0 < cg) (hk : 0 < k) :
    deriv (fun ar ↦ j * ar / (ca * ar + cp * k * √ar + cg)) ar = j * (cp * k * √ar / 2 + cg) / (ca * ar + cp * k * √ar + cg) ^ 2 := by
  have hder : HasDerivAt (fun ar ↦ j * ar / (ca * ar + cp * k * √ar + cg)) _ ar :=
    ((hasDerivAt_id' _).const_mul j).fun_div ((((hasDerivAt_id' _).const_mul ca).fun_add (((hasDerivAt_id' _).sqrt (by positivity)).const_mul (cp * k))).add_const cg) (by positivity)
  rw [hder.deriv]
  grind

/-- For a diode with a straight finger attached to a straight edge, the derivative of the signal slope with respect to the finger's length is j · (b · (cp · per + cg) − 2 · cp · ar), divided by the square of the total capacitance. -/
theorem deriv_slope_wrt_finger_length (j ar ca cp cg x b per : ℝ) (hj : 0 < j) (har : 0 < ar) (hca : 0 < ca) (hcp : 0 < cp)
    (hcg : 0 < cg) (hx : 0 < x) (hb : 0 < b) (hper : 0 < per) :
    deriv (fun x ↦ j * (ar + b * x) / (ca * (ar + b * x) + cp * (per + 2 * x) + cg)) x = j * (b * (cp * per + cg) - 2 * cp * ar) / (ca * (ar + b * x) + cp * (per + 2 * x) + cg) ^ 2 := by
  have hder : HasDerivAt (fun x ↦ j * (ar + b * x) / (ca * (ar + b * x) + cp * (per + 2 * x) + cg)) _ x :=
    ((((hasDerivAt_id' _).const_mul b).const_add ar).const_mul j).fun_div ((((((hasDerivAt_id' _).const_mul b).const_add ar).const_mul ca).fun_add ((((hasDerivAt_id' _).const_mul 2).const_add per).const_mul cp)).add_const cg) (by positivity)
  rw [hder.deriv]
  ring

/-- For a rectangular diode of fixed width, the derivative of the signal slope with respect to the diode's length is j · ww times the sum of the capacitance of the two ends and the gate and wiring capacitance, divided by the square of the total capacitance. -/
theorem deriv_slope_wrt_length_at_fixed_width (j ca cp cg x ww : ℝ) (hj : 0 < j) (hca : 0 < ca) (hcp : 0 < cp) (hcg : 0 < cg)
    (hx : 0 < x) (hww : 0 < ww) :
    deriv (fun x ↦ j * ww * x / (ca * ww * x + 2 * cp * (ww + x) + cg)) x = j * ww * (2 * cp * ww + cg) / (ca * ww * x + 2 * cp * (ww + x) + cg) ^ 2 := by
  have hder : HasDerivAt (fun x ↦ j * ww * x / (ca * ww * x + 2 * cp * (ww + x) + cg)) _ x :=
    ((hasDerivAt_id' _).const_mul (j * ww)).fun_div ((((hasDerivAt_id' _).const_mul (ca * ww)).fun_add (((hasDerivAt_id' _).const_add ww).const_mul (2 * cp))).add_const cg) (by positivity)
  rw [hder.deriv]
  ring

end NodeCapacitanceAndSignalSlopeOf
